import Mathlib

/-!
# Resonant tunnelling through a biased double barrier: two algebraic steps

An electron with a single effective mass tunnels coherently through two barriers enclosing a well; the potential is flat in each layer.

In the first theorem, k is the wave number in the well, a the wave number on the barrier's other side, and c1 the decay constant inside the barrier. A barrier of thickness d transmits with probability 4·k·a·c1²/[c1²(a + k)²·cosh²(c1·d) + (c1² − a·k)²·sinh²(c1·d)]. For a thick barrier, cosh² and sinh² both approach exp(2·c1·d)/4, so their coefficients add.

In the second theorem, a and b are the transmission probabilities T1 and T2 of the two separate barriers at the resonance energy. For T1, T2 ≪ 1 the resonance is a Breit-Wigner line with peak transmission 4·T1·T2/(T1 + T2)².

Both transmission formulas are taken as premises. All variables are positive reals.
-/

open Real

namespace ResonantTunnellingThroughABiasedDouble

/-- The coefficients of cosh² and sinh² in the denominator of the single-barrier transmission, c1²(a + k)² and (c1² − a·k)², sum to (c1² + a²)(c1² + k²). -/
theorem thick_barrier_denominator_factorizes (a k c1 : ℝ) (ha : 0 < a) (hk : 0 < k) (hc1 : 0 < c1) :
    c1 ^ 2 * (a + k) ^ 2 + (c1 ^ 2 - a * k) ^ 2 = (c1 ^ 2 + a ^ 2) * (c1 ^ 2 + k ^ 2) := by
  ring

/-- For barrier transmission probabilities a and b, the Breit-Wigner peak value 4ab/(a + b)² falls short of unity by the square of their relative difference (a − b)/(a + b). -/
theorem one_minus_peak_transmission_eq_squared_asymmetry (a b : ℝ) (ha : 0 < a) (hb : 0 < b) :
    1 - 4 * a * b / (a + b) ^ 2 = ((a - b) / (a + b)) ^ 2 := by
  field_simp
  ring

end ResonantTunnellingThroughABiasedDouble
